import Mathlib

/-!
# Charging of a display pixel through a square-law thin-film transistor

An n-type thin-film transistor charges a pixel up to the voltage V_D of its data line. The gate voltage V_G and V_D are constant, and the transistor current is the only current into the pixel node. The channel is quasi-static and follows the gradual-channel description, with constant electron mobility μ, constant threshold voltage V_T and no contact resistance.

The voltage error is V_D minus the pixel voltage. It is u0 at time zero and U at time tt; y is any positive value of it, used as integration variable for the charging time. Cs is the pixel capacitance, and a = V_G − V_T − V_D > 0 is the gate overdrive that remains when the pixel reaches its target. The transistor factor is k = μ·C_i·W/L, with gate capacitance per area C_i, channel width W and channel length L.
-/

open Real

namespace ChargingOfADisplayPixelThrough

/-- The factor 1/(y·(y + 2a)) in the integral for the charging time splits into partial fractions, (1/y − 1/(y + 2a))/(2a). -/
theorem charging_time_integrand_partial_fractions (a y : ℝ) (ha : 0 < a) (hy : 0 < y) :
    1 / (y * (y + 2 * a)) = (1 / y - 1 / (y + 2 * a)) / (2 * a) := by
  field_simp
  ring

/-- The voltage error U = 2a·u0·E/(u0 + 2a − u0·E), with E = exp(−k·a·tt/Cs), satisfies the charging equation Cs·dU/dtt = −(k/2)·U·(U + 2a) at any time tt > 0 at which the denominator is not zero. -/
theorem voltage_error_satisfies_charging_equation (Cs k a u0 tt U : ℝ) (hCs : 0 < Cs) (hk : 0 < k) (ha : 0 < a) (hu0 : 0 < u0)
    (htt : 0 < tt) (hne : u0 + 2 * a - u0 * exp ((-k) * a * tt / Cs) ≠ 0)
    (eU : U = 2 * a * u0 * exp ((-k) * a * tt / Cs) / (u0 + 2 * a - u0 * exp ((-k) * a * tt / Cs))) :
    Cs * deriv (fun tt ↦ 2 * a * u0 * exp ((-k) * a * tt / Cs) / (u0 + 2 * a - u0 * exp ((-k) * a * tt / Cs))) tt = (-k) / 2 * U * (U + 2 * a) := by
  subst eU
  have hder : HasDerivAt (fun tt ↦ 2 * a * u0 * exp ((-k) * a * tt / Cs) / (u0 + 2 * a - u0 * exp ((-k) * a * tt / Cs))) _ tt :=
    ((((hasDerivAt_id' _).const_mul ((-k) * a)).div_const Cs).exp.const_mul (2 * a * u0)).fun_div (((((hasDerivAt_id' _).const_mul ((-k) * a)).div_const Cs).exp.const_mul u0).const_sub (u0 + 2 * a)) hne
  rw [hder.deriv]
  grind

end ChargingOfADisplayPixelThrough
